import Mathlib

/-!
# Indium leakage past a blocked monolayer: blocked fraction, incomplete reset and temperature dependence

A trimethylindium pulse deposits indium on independent surface sites. An open site gains one atom at constant rate a and becomes blocked by alkyl groups; a blocked site reopens at constant rate k. Here t is the elapsed pulse time, lam = a+k and eta = exp(−lam·t). The blocked fraction θ obeys dθ/dt = a(1−θ)−kθ; it is th when starting from zero and thz when starting from z. Starting from z, the pulse deposits g·t + (a/lam)(a/lam−z)(1−eta) monolayers, with long-time slope g = ak/(a+k). Between pulses a fraction r of the blocked sites stays blocked; zc is the starting blocked fraction that repeats every cycle. At temperature y the reopening rate is assumed to be kx = w·exp(−v/y), with prefactor w and v the activation barrier divided by Boltzmann's constant; a, w and v are independent of temperature.
-/

open Real

namespace IndiumLeakagePastABlockedMonolayer

/-- The blocked fraction th = (a/lam)(1 − exp(−lam·t)) of an initially open surface satisfies the rate equation: its time derivative is the filling term a(1 − th) minus the reopening term k·th. -/
theorem blocked_fraction_from_open_surface_satisfies_rate_equation (a k t lam th : ℝ) (ha : 0 < a) (hk : 0 < k) (ht : 0 < t) (elam : lam = a + k)
    (eth : th = a / lam * (1 - exp ((-lam) * t))) :
    deriv (fun t ↦ a / (a + k) * (1 - exp ((-(a + k)) * t))) t = a * (1 - th) - k * th := by
  subst eth elam
  have hder : HasDerivAt (fun t ↦ a / (a + k) * (1 - exp ((-(a + k)) * t))) _ t :=
    (((hasDerivAt_id' _).const_mul (-(a + k))).exp.const_sub 1).const_mul (a / (a + k))
  rw [hder.deriv]
  field_simp
  ring

/-- The blocked fraction thz = a/lam + (z − a/lam)·exp(−lam·t) of a surface that starts with blocked fraction z has the time derivative a(1 − thz) − k·thz. -/
theorem blocked_fraction_with_residual_blocking_satisfies_rate_equation (a k t z lam thz : ℝ) (ha : 0 < a) (hk : 0 < k) (ht : 0 < t) (hz : 0 < z)
    (elam : lam = a + k) (ethz : thz = a / lam + (z - a / lam) * exp ((-lam) * t)) :
    deriv (fun t ↦ a / (a + k) + (z - a / (a + k)) * exp ((-(a + k)) * t)) t = a * (1 - thz) - k * thz := by
  subst ethz elam
  have hder : HasDerivAt (fun t ↦ a / (a + k) + (z - a / (a + k)) * exp ((-(a + k)) * t)) _ t :=
    (((hasDerivAt_id' _).const_mul (-(a + k))).exp.const_mul (z - a / (a + k))).const_add (a / (a + k))
  rw [hder.deriv]
  field_simp
  ring

/-- The starting blocked fraction zc = r(a/lam)(1 − eta)/(1 − r·eta) is reproduced by one cycle: r times the blocked fraction at the end of the pulse, (a/lam)(1 − eta) + zc·eta, equals zc. -/
theorem starting_blocked_fraction_repeats_after_pulse_and_reset (a k t r lam eta zc : ℝ) (ha : 0 < a) (hk : 0 < k) (ht : 0 < t) (hr : 0 < r)
    (hne : 1 - r * eta ≠ 0) (elam : lam = a + k) (eeta : eta = exp ((-lam) * t))
    (ezc : zc = r * a / lam * (1 - eta) / (1 - r * eta)) :
    r * (a / lam * (1 - eta) + zc * eta) = zc := by
  subst ezc eeta elam
  grind

/-- For a pulse that starts at the repeating blocked fraction zc, the transient term of the deposited amount, (a/lam)(a/lam − zc)(1 − eta), equals (a/lam)²(1 − eta)(1 − r)/(1 − r·eta). -/
theorem transient_dose_term_at_repeating_blocked_fraction (a k t r lam eta zc : ℝ) (ha : 0 < a) (hk : 0 < k) (ht : 0 < t) (hr : 0 < r)
    (hne : 1 - r * eta ≠ 0) (elam : lam = a + k) (eeta : eta = exp ((-lam) * t))
    (ezc : zc = r * a / lam * (1 - eta) / (1 - r * eta)) :
    a / lam * (a / lam - zc) * (1 - eta) = (a / lam) ^ 2 * (1 - eta) * (1 - r) / (1 - r * eta) := by
  subst ezc eeta elam
  grind

/-- With the activated reopening rate kx = w·exp(−v/y) and a fixed filling rate a, the logarithm of the long-time slope a·kx/(a + kx) has the derivative (a/(a + kx))·v/y² with respect to the temperature y. -/
theorem temperature_derivative_of_log_long_time_slope (a w y v kx : ℝ) (ha : 0 < a) (hw : 0 < w) (hy : 0 < y) (hv : 0 < v)
    (ekx : kx = w * exp ((-v) / y)) :
    deriv (fun y ↦ log (a * (w * exp ((-v) / y)) / (a + w * exp ((-v) / y)))) y = a / (a + kx) * v / y ^ 2 := by
  subst ekx
  have hder : HasDerivAt (fun y ↦ log (a * (w * exp ((-v) / y)) / (a + w * exp ((-v) / y)))) _ y :=
    (((((hasDerivAt_const _ (-v)).fun_div (hasDerivAt_id' _) (by positivity)).exp.const_mul w).const_mul a).fun_div ((((hasDerivAt_const _ (-v)).fun_div (hasDerivAt_id' _) (by positivity)).exp.const_mul w).const_add a) (by positivity)).log (by positivity)
  rw [hder.deriv]
  field_simp
  ring

end IndiumLeakagePastABlockedMonolayer
